import Mathlib

/-!
# Sound speed in an ideal gas and its temperature dependence

A small plane sound wave travels through a pure ideal gas of uniform composition. Viscosity and heat conduction are neglected, and internal molecular motions stay in equilibrium with the local temperature. The square of the sound speed is then the derivative of pressure with respect to density at constant entropy.

Ts is the absolute temperature, V the molar volume, m0 the molar mass and Rg the gas constant. The molar heat capacity is v0 at constant volume and C0 = v0 + Rg at constant pressure; their ratio is g0 = C0/v0. The pressure is Rg·Ts/V and the density m0/V. In a reversible adiabatic change, the derivative of temperature with respect to molar volume is −Rg·Ts/(V·v0).
-/

open Real

namespace SoundSpeedInAnIdealGas

/-- For an ideal gas whose temperature follows the adiabatic slope −Rg·Ts/(V·v0), the derivative of pressure with respect to density is g0·Rg·Ts/m0. -/
theorem adiabatic_pressure_density_derivative_ideal_gas (v0 Rg m0 Ts V C0 g0 : ℝ) (hv0 : 0 < v0) (hRg : 0 < Rg) (hm0 : 0 < m0) (hTs : 0 < Ts)
    (hV : 0 < V) (hne : deriv (fun V ↦ m0 / V) V ≠ 0) (eC0 : C0 = v0 + Rg)
    (eg0 : g0 = C0 / v0) :
    (deriv (fun V ↦ Rg * Ts / V) V + deriv (fun Ts ↦ Rg * Ts / V) Ts * ((-Rg) * Ts / (V * v0))) / deriv (fun V ↦ m0 / V) V = g0 * Rg * Ts / m0 := by
  subst eg0 eC0
  have hder1 : HasDerivAt (fun V ↦ Rg * Ts / V) _ V :=
    (hasDerivAt_const _ (Rg * Ts)).fun_div (hasDerivAt_id' _) (by positivity)
  have hder2 : HasDerivAt (fun Ts ↦ Rg * Ts / V) _ Ts :=
    ((hasDerivAt_id' _).const_mul Rg).div_const V
  have hder3 : HasDerivAt (fun V ↦ m0 / V) _ V :=
    (hasDerivAt_const _ m0).fun_div (hasDerivAt_id' _) (by positivity)
  rw [hder1.deriv, hder2.deriv, hder3.deriv]
  grind

/-- With the sound speed given by the square root of g0·Rg·Ts/m0 and a heat capacity independent of temperature, the derivative of its logarithm with respect to temperature is 1/(2·Ts). -/
theorem log_sound_speed_temperature_derivative (v0 Rg m0 Ts : ℝ) (hv0 : 0 < v0) (hRg : 0 < Rg) (hm0 : 0 < m0) (hTs : 0 < Ts) :
    deriv (fun Ts ↦ log ((v0 + Rg) / v0 * Rg * Ts / m0) / 2) Ts = 1 / (2 * Ts) := by
  have hder : HasDerivAt (fun Ts ↦ log ((v0 + Rg) / v0 * Rg * Ts / m0) / 2) _ Ts :=
    ((((hasDerivAt_id' _).const_mul ((v0 + Rg) / v0 * Rg)).div_const m0).log (by positivity)).div_const 2
  rw [hder.deriv]
  field_simp

end SoundSpeedInAnIdealGas
